import Mathlib

/-!
# Oxide growth on silicon beneath a nitrided barrier layer

Oxide grows on silicon beneath a nitrided barrier of constant thickness dy. Oxidant from gas at constant pressure px crosses both layers in steady flow and reacts irreversibly at the silicon, at kx times its concentration there.

Dx and Sx are the oxidant's diffusivity and solubility (concentration per unit pressure) in the oxide, Dy and Sy those in the barrier. Nx is the number of oxidant molecules per unit volume of new oxide.

The oxide thickness, barrier excluded, is xi at the start, xx later and xs at time t. Ri is gas pressure divided by oxidant flux per unit area at thickness xi. As and Bs are the constants of the growth law x² + As·x = Bs·(t + τ), with time shift τ; Bx is Bs under another name. The lengths l0 and dl are Dx/kx and Dx·Sx·dy/(Dy·Sy).
-/

open Real

namespace OxideGrowthOnSiliconBeneathA

/-- The growth time (Nx/px)·((xx − xi)·Ri + (xx − xi)²/(2·Dx·Sx)), multiplied by Bs, equals xx² − xi² + As·(xx − xi). -/
theorem growth_time_gives_linear_parabolic_law (Dx Sx Dy Sy kx px Nx dy xx xi As Bs Ri : ℝ) (hDx : 0 < Dx) (hSx : 0 < Sx) (hDy : 0 < Dy)
    (hSy : 0 < Sy) (hkx : 0 < kx) (hpx : 0 < px) (hNx : 0 < Nx) (hdy : 0 < dy) (hxx : 0 < xx)
    (hxi : 0 < xi) (eAs : As = 2 * Dx / kx + 2 * Dx * Sx * dy / (Dy * Sy))
    (eBs : Bs = 2 * Dx * Sx * px / Nx)
    (eRi : Ri = dy / (Dy * Sy) + xi / (Dx * Sx) + 1 / (kx * Sx)) :
    Bs * Nx / px * ((xx - xi) * Ri + (xx - xi) ^ 2 / (2 * Dx * Sx)) = xx ^ 2 - xi ^ 2 + As * (xx - xi) := by
  subst eRi eBs eAs
  field_simp
  ring

/-- The linear rate constant Bs/As equals px/Nx divided by the sum of the reaction resistance 1/(kx·Sx) and the barrier resistance dy/(Dy·Sy). -/
theorem linear_rate_constant_with_barrier (Dx Sx Dy Sy kx px Nx dy As Bs : ℝ) (hDx : 0 < Dx) (hSx : 0 < Sx) (hDy : 0 < Dy)
    (hSy : 0 < Sy) (hkx : 0 < kx) (hpx : 0 < px) (hNx : 0 < Nx) (hdy : 0 < dy)
    (eAs : As = 2 * Dx / kx + 2 * Dx * Sx * dy / (Dy * Sy))
    (eBs : Bs = 2 * Dx * Sx * px / Nx) :
    Bs / As = px / Nx / (1 / (kx * Sx) + dy / (Dy * Sy)) := by
  subst eBs eAs
  field_simp

/-- If the oxide thickness follows √((xi + l0 + dl)² + Bx·t) − l0 − dl, its derivative with respect to time is Bx/(2·(xs + l0 + dl)). -/
theorem growth_rate_from_thickness_formula (xi l0 dl Bx t xs : ℝ) (hxi : 0 < xi) (hl0 : 0 < l0) (hdl : 0 < dl) (hBx : 0 < Bx)
    (ht : 0 < t) (hne : 2 * (xs + l0 + dl) ≠ 0)
    (exs : xs = √((xi + l0 + dl) ^ 2 + Bx * t) - l0 - dl) :
    deriv (fun t ↦ √((xi + l0 + dl) ^ 2 + Bx * t) - l0 - dl) t = Bx / (2 * (xs + l0 + dl)) := by
  subst exs
  have hder : HasDerivAt (fun t ↦ √((xi + l0 + dl) ^ 2 + Bx * t) - l0 - dl) _ t :=
    (((((hasDerivAt_id' _).const_mul Bx).const_add ((xi + l0 + dl) ^ 2)).sqrt (by positivity)).sub_const l0).sub_const dl
  rw [hder.deriv]
  ring

end OxideGrowthOnSiliconBeneathA
